import Mathlib

/-!
# Alt-Pleshko addressing and a pixel with finite response time

A passive-matrix liquid-crystal panel has n rows, each held at voltage S for 1/n of the frame time T and at zero otherwise. Columns carry −D (on) or +D (off), and b = S/D. The physical setting assumes n > 4, b > 2, rectangular pulses, resistance-free lines and a static picture. A pixel's squared voltage V² is D²(b ± 1)² in its own slot (+ for on) and D² in the other n − 1 slots.

A model pixel with response time τ has a state u = D²[1 + (b² ± 2b)W] obeying (1/ep) du/dt = V² − u. Here ep = T/τ, t is time since the start of the pixel's slot in units of T, and w is W at t = 0. The margin is ½ ln(lowest on-pixel u/highest off-pixel u) in the periodic steady state.
-/

open Real

namespace AltPleshkoAddressingAndAPixel

/-- In units of D², the squared voltage of an on pixel, (b + 1)² in one slot and 1 in the other n − 1, has the frame average 1 + (b² + 2b)/n. -/
theorem on_pixel_mean_square_voltage (n b : ℝ) (hn : 0 < n) (hb : 0 < b) :
    ((b + 1) ^ 2 + n - 1) / n = 1 + (b ^ 2 + 2 * b) / n := by
  field_simp
  ring

/-- In units of D², the squared voltage of an off pixel, (b − 1)² in one slot and 1 in the other n − 1, has the frame average 1 + (b² − 2b)/n. -/
theorem off_pixel_mean_square_voltage (n b : ℝ) (hn : 0 < n) (hb : 0 < b) :
    ((b - 1) ^ 2 + n - 1) / n = 1 + (b ^ 2 - 2 * b) / n := by
  field_simp
  ring

/-- At b = √n, with nonzero denominators, the ratio (n + b² + 2b)/(n + b² − 2b) of on to off mean square voltage equals (√n + 1)/(√n − 1), the square of the Alt-Pleshko ratio. -/
theorem mean_square_ratio_at_alt_pleshko_setting (n : ℝ) (hn : 0 < n) (hne : n + (√n) ^ 2 - 2 * √n ≠ 0) (hne1 : √n - 1 ≠ 0) :
    (n + (√n) ^ 2 + 2 * √n) / (n + (√n) ^ 2 - 2 * √n) = (√n + 1) / (√n - 1) := by
  grind

/-- For positive ep, w and t, the function W(t) = 1 − (1 − w) exp(−ep·t) satisfies (1/ep) dW/dt = 1 − W, the relaxation equation of the model pixel during its own slot. -/
theorem exponential_solves_relaxation_equation_in_slot (ep w t : ℝ) (hep : 0 < ep) (hw : 0 < w) (ht : 0 < t) :
    deriv (fun t ↦ 1 - (1 - w) * exp ((-ep) * t)) t / ep = 1 - (1 - (1 - w) * exp ((-ep) * t)) := by
  have hder : HasDerivAt (fun t ↦ 1 - (1 - w) * exp ((-ep) * t)) _ t :=
    (((hasDerivAt_id' _).const_mul (-ep)).exp.const_mul (1 - w)).const_sub 1
  rw [hder.deriv]
  field_simp
  ring

/-- For positive n ≠ 1, the sum (√n + 2)/(√n + 1) + (√n − 2)/(√n − 1) equals 2(n − 2)/(n − 1). For n > 4, this sum is a factor in the margin's correction of first order in ep at b = √n. -/
theorem sum_of_sqrt_row_number_fractions (n : ℝ) (hn : 0 < n) (hne : √n - 1 ≠ 0) (hne1 : n - 1 ≠ 0) :
    (√n + 2) / (√n + 1) + (√n - 2) / (√n - 1) = 2 * (n - 2) / (n - 1) := by
  grind

end AltPleshkoAddressingAndAPixel
